import Mathlib

/-!
# Response of an oxide trap's potential to the gate voltage

An electron trap lies at depth x, measured from the channel, in the uniform oxide (thickness t_ox) of a silicon transistor; y = x/t_ox is its relative depth. The trap is empty, and no oxide charge varies with gate voltage.

In the first theorem, linear capacitors in series form a voltage divider. Ca is the silicon capacitance from ground to the surface, and Cb is the capacitance of the whole oxide, so Cb/y lies between surface and trap. sg and et are the derivatives of the surface potential and the trap potential with respect to gate voltage.

In the second theorem, v is the gate voltage in dimensionless form, and ψ = log(1 + v) is an example of a nonlinear surface potential. The potential varies linearly across the oxide, so at the trap it is ψ + y(v − ψ), up to a constant.
-/

open Real

namespace ResponseOfAnOxideTrapS

/-- For positive Ca, Cb and y, the voltage divider ratio at the trap, (1/Ca + y/Cb)/(1/Ca + 1/Cb), equals et = sg + (1 − sg)·y, where sg = Cb/(Ca + Cb) is the ratio at the silicon surface. -/
theorem voltage_divider_ratio_at_trap (Ca Cb y sg et : ℝ) (hCa : 0 < Ca) (hCb : 0 < Cb) (hy : 0 < y)
    (esg : sg = Cb / (Ca + Cb)) (eet : et = sg + (1 - sg) * y) :
    (1 / Ca + y / Cb) / (1 / Ca + 1 / Cb) = et := by
  subst eet esg
  field_simp
  ring

/-- For the surface potential ψ = log(1 + v) and positive v and y, the derivative of the trap potential ψ + y(v − ψ) with respect to v is s + (1 − s)·y, where s = 1/(1 + v) is the local slope of ψ. -/
theorem trap_potential_slope_for_logarithmic_surface_potential (v y : ℝ) (hv : 0 < v) (hy : 0 < y) :
    deriv (fun v ↦ log (1 + v) + y * (v - log (1 + v))) v = 1 / (1 + v) + (1 - 1 / (1 + v)) * y := by
  have hder : HasDerivAt (fun v ↦ log (1 + v) + y * (v - log (1 + v))) _ v :=
    (((hasDerivAt_id' _).const_add 1).log (by positivity)).fun_add (((hasDerivAt_id' _).fun_sub (((hasDerivAt_id' _).const_add 1).log (by positivity))).const_mul y)
  rw [hder.deriv]
  ring

end ResponseOfAnOxideTrapS
